import Mathlib

/-!
# Conversion gain of a pixel with a bootstrapped gate–source capacitance

An electron arrives on a floating diffusion that drives the gate of a source follower with voltage gain a. The capacitance k0 joins this node to fixed potentials, kd to the drain and ks to the source. Drain and body potentials are fixed; a and the capacitances are constant over the voltage steps. With q the elementary charge, charge balance gives the conversion gain, the fall of the output voltage per electron, as G = q·a/D, where D = k0 + kd + (1 − a)·ks is the effective node capacitance. This formula is taken as a premise. When a rises by Δa at fixed capacitances, the numerator of G grows by the fraction x = Δa/a and the denominator shrinks by the fraction y = Δa·ks/D, so G is multiplied by (1 + x)/(1 − y).
-/

open Real

namespace ConversionGainOfAPixelWith

/-- For positive q, k0, kd, ks and a, with D ≠ 0, the derivative of the conversion gain q·a/D with respect to the follower gain a, at fixed capacitances, is q·(k0 + kd + ks)/D². -/
theorem conversion_gain_derivative_wrt_follower_gain (q k0 kd ks a : ℝ) (hq : 0 < q) (hk0 : 0 < k0) (hkd : 0 < kd) (hks : 0 < ks) (ha : 0 < a)
    (hne : k0 + kd + (1 - a) * ks ≠ 0) (hne1 : (k0 + kd + (1 - a) * ks) ^ 2 ≠ 0) :
    deriv (fun a ↦ q * a / (k0 + kd + (1 - a) * ks)) a = q * (k0 + kd + ks) / (k0 + kd + (1 - a) * ks) ^ 2 := by
  have hder : HasDerivAt (fun a ↦ q * a / (k0 + kd + (1 - a) * ks)) _ a :=
    ((hasDerivAt_id' _).const_mul q).fun_div ((((hasDerivAt_id' _).const_sub 1).mul_const ks).const_add (k0 + kd)) hne
  rw [hder.deriv]
  ring

/-- If the numerator of the conversion gain grows by a fraction x > 0 and its denominator shrinks by a fraction y > 0, with y ≠ 1, the relative change (1 + x)/(1 − y) − 1 equals (x + y)/(1 − y). -/
theorem relative_gain_change_from_numerator_and_denominator_fractions (x y : ℝ) (hx : 0 < x) (hy : 0 < y) (hne : 1 - y ≠ 0) :
    (1 + x) / (1 - y) - 1 = (x + y) / (1 - y) := by
  field_simp
  ring

end ConversionGainOfAPixelWith
